import Mathlib

/-!
# Density-ratio weights and the trim dependence of the distance between two oxidation furnaces

Wafers from a source furnace are reweighted by the target-to-source density ratio to represent a target furnace. In both furnaces the wafer features are normal with the same covariance Σ; the target mean is shifted by δ. The squared Mahalanobis distance is q = δᵀΣ⁻¹δ.

The first theorem treats two features: x1, x2 are their deviations from the source mean, d1, d2 the components of δ, P1, P2 the diagonal entries of Σ⁻¹ and P3 its off-diagonal entry.

In the second, s and t are trims of the target's two heating-zone set points in units of a temperature step. Trimming only moves the mean zone temperatures by the trim, so q is quadratic: q = k0 + k1·s + k2·t + k3·s² + k4·t² + k5·s·t. Thus k0 is the untrimmed value and k5 the full coefficient of s·t.
-/

open Real

namespace DensityRatioWeightsAndTheTrim

/-- For two features and positive P1, P2, P3, the exponent of the target's normal density minus that of the source's equals δᵀΣ⁻¹x − q/2, where x = (x1, x2) is the deviation from the source mean. -/
theorem gaussian_exponent_difference_is_affine (x1 x2 d1 d2 P1 P2 P3 : ℝ) (hP1 : 0 < P1) (hP2 : 0 < P2) (hP3 : 0 < P3) :
    (-(P1 * (x1 - d1) ^ 2 + 2 * P3 * (x1 - d1) * (x2 - d2) + P2 * (x2 - d2) ^ 2)) / 2 + (P1 * x1 ^ 2 + 2 * P3 * x1 * x2 + P2 * x2 ^ 2) / 2 = d1 * (P1 * x1 + P3 * x2) + d2 * (P3 * x1 + P2 * x2) - (P1 * d1 ^ 2 + 2 * P3 * d1 * d2 + P2 * d2 ^ 2) / 2 := by
  ring

/-- A squared distance that is quadratic in the trim (s, t) equals, at every trim, the sum of its values at (0,0), (1,0), (2,0), (0,1), (0,2) and (1,1), multiplied respectively by (1−s−t)(2−s−t)/2, s(2−s−t), s(s−1)/2, t(2−s−t), t(t−1)/2 and s·t. -/
theorem quadratic_distance_surface_from_six_trims (s t k0 k1 k2 k3 k4 k5 : ℝ) :
    (1 - s - t) * (2 - s - t) / 2 * k0 + s * (2 - s - t) * (k0 + k1 + k3) + s * (s - 1) / 2 * (k0 + 2 * k1 + 4 * k3) + t * (2 - s - t) * (k0 + k2 + k4) + t * (t - 1) / 2 * (k0 + 2 * k2 + 4 * k4) + s * t * (k0 + k1 + k2 + k3 + k4 + k5) = k0 + k1 * s + k2 * t + k3 * s ^ 2 + k4 * t ^ 2 + k5 * s * t := by
  ring

end DensityRatioWeightsAndTheTrim
